import Mathlib

/-!
# Backflow and three-body terms from an imaginary-time step in jellium

Jellium electrons start in a Slater–Jastrow state Ψ₀ = D·exp(−U), with determinant D and U = Σ u(r_ij) over pairs. To first order, an imaginary-time step τ shifts the determinant's arguments by −τG (backflow) and adds τG²/2 to the exponent (three-body term), where G = ∇U. Units are reduced.

The gradient theorems use the example u(r) = a·exp(−r²), a > 0. Electron i = 1, 2, 3 has Cartesian coordinates xi, yi, zi, assumed positive; q12, q13, q23 are squared pair distances; xi12, xi13, xi23 are the pair values of ξ = u′/r; G1x, G2y, G3z are components of G_i = Σ_{j≠i} ξ(r_ij)(r_i − r_j).

Elsewhere t is τ. In the completed square, w is a displacement component and a the corresponding component of G. In the energy theorem, Ψ₀ combines two eigenstates of the Hamiltonian H, with positive energies e1, e2 and unnormalised weights (squared amplitudes) p1, p2.
-/

open Real

namespace BackflowAndThreeBodyTermsFrom

/-- For the pair function u(r) = a·exp(−r²) and r > 0, the function ξ = u′(r)/r equals −2a·exp(−r²). -/
theorem xi_of_gaussian_pair_function (a r : ℝ) (ha : 0 < a) (hr : 0 < r) :
    deriv (fun r ↦ a * exp (-r ^ 2)) r / r = (-2) * a * exp (-r ^ 2) := by
  have hder : HasDerivAt (fun r ↦ a * exp (-r ^ 2)) _ r :=
    ((hasDerivAt_id' _).fun_pow 2).fun_neg.exp.const_mul a
  rw [hder.deriv]
  field_simp
  ring

/-- In one coordinate, for t > 0 and a > 0, the free-propagator exponent −w²/(2t) plus the linear Jastrow term −a·w equals a Gaussian exponent centred at w = −t·a plus the constant t·a²/2. -/
theorem propagator_exponent_complete_square (t a w : ℝ) (ht : 0 < t) (ha : 0 < a) :
    (-w ^ 2) / (2 * t) - a * w = (-(w + t * a) ^ 2) / (2 * t) + t * a ^ 2 / 2 := by
  field_simp
  ring

/-- For a combination of two eigenstates with positive weights, the mean energy of (1 − tH)Ψ₀ has a derivative with respect to t at t = 0 equal to −2 times the energy variance of Ψ₀. -/
theorem two_level_energy_slope_eq_neg_two_variance (e1 e2 p1 p2 : ℝ) (he1 : 0 < e1) (he2 : 0 < e2) (hp1 : 0 < p1) (hp2 : 0 < p2)
    (hne : p1 * (1 - 0 * e1) ^ 2 + p2 * (1 - 0 * e2) ^ 2 ≠ 0) :
    deriv (fun t ↦ (p1 * e1 * (1 - t * e1) ^ 2 + p2 * e2 * (1 - t * e2) ^ 2) / (p1 * (1 - t * e1) ^ 2 + p2 * (1 - t * e2) ^ 2)) 0 = (-2) * ((p1 * e1 ^ 2 + p2 * e2 ^ 2) / (p1 + p2) - ((p1 * e1 + p2 * e2) / (p1 + p2)) ^ 2) := by
  have hder : HasDerivAt (fun t ↦ (p1 * e1 * (1 - t * e1) ^ 2 + p2 * e2 * (1 - t * e2) ^ 2) / (p1 * (1 - t * e1) ^ 2 + p2 * (1 - t * e2) ^ 2)) _ 0 :=
    ((((((hasDerivAt_id' _).mul_const e1).const_sub 1).fun_pow 2).const_mul (p1 * e1)).fun_add (((((hasDerivAt_id' _).mul_const e2).const_sub 1).fun_pow 2).const_mul (p2 * e2))).fun_div ((((((hasDerivAt_id' _).mul_const e1).const_sub 1).fun_pow 2).const_mul p1).fun_add (((((hasDerivAt_id' _).mul_const e2).const_sub 1).fun_pow 2).const_mul p2)) (by positivity)
  rw [hder.deriv]
  grind

end BackflowAndThreeBodyTermsFrom
